import Mathlib

/-!
# Equilibrium residue of carbonyl fluoride in a wet plasma exhaust

A plasma destroys all c-C₄F₈ in a feed with molar flows Aq (c-C₄F₈), Wq (water), Xq ≥ 2Aq (oxygen) and Bq (nitrogen). The ideal-gas exhaust contains only COF₂, H₂O, CO₂, HF, O₂ and N₂. The hydrolysis COF₂ + H₂O ⇌ CO₂ + 2HF reaches equilibrium at temperature Tq, with ln K = Sq−Hq/Tq and constant Hq = ΔH°/R, Sq = ΔS°/R. P is pressure divided by standard pressure.

x is the fraction of carbon in COF₂, L = Wq/(4Aq) the water ratio, and M the nitrogen plus surplus oxygen per mole of carbon. With N = L+2+M, the COF₂ mole fraction (the residue) is y = x/(N−x), and equilibrium requires Kx(L−1+x)(N−x) = 4P(1−x)³. For excess water and trace COF₂, y is approximately y₀ = 256Aq³P/[K(Wq−4Aq)Φ²], where Φ = Wq+Xq+Bq+6Aq is the total flow at complete conversion.
-/

open Real

namespace EquilibriumResidueOfCarbonylFluorideIn

/-- Per mole of carbon, the amounts x of COF₂, L − 1 + x of water, 1 − x of CO₂, 2(1 − x) of HF and M of nitrogen and oxygen add up to N − x. -/
theorem total_amount_per_mole_of_carbon (x L M : ℝ) (hx : 0 < x) (hL : 0 < L) (hM : 0 < M) :
    x + (L - 1 + x) + (1 - x) + 2 * (1 - x) + M = L + 2 + M - x := by
  ring

/-- For f = ln x + ln(L − 1 + x) + ln(N − x) − 3 ln(1 − x), which the equilibrium condition sets equal to ln(4P/K), x·df/dx equals 1 + x/(L − 1 + x) + 3x/(1 − x) − x/(N − x) at fixed L and M. -/
theorem logarithmic_slope_of_equilibrium_function (x L M : ℝ) (hx : 0 < x) (hL : 0 < L) (hM : 0 < M) (hne : L - 1 + x ≠ 0)
    (hne1 : 1 - x ≠ 0) (hne2 : L + 2 + M - x ≠ 0) :
    x * deriv (fun x ↦ log x + log (L - 1 + x) + log (L + 2 + M - x) - 3 * log (1 - x)) x = 1 + x / (L - 1 + x) + 3 * x / (1 - x) - x / (L + 2 + M - x) := by
  have hder : HasDerivAt (fun x ↦ log x + log (L - 1 + x) + log (L + 2 + M - x) - 3 * log (1 - x)) _ x :=
    ((((hasDerivAt_id' _).log (by positivity)).fun_add (((hasDerivAt_id' _).const_add (L - 1)).log hne)).fun_add (((hasDerivAt_id' _).const_sub (L + 2 + M)).log hne2)).fun_sub ((((hasDerivAt_id' _).const_sub 1).log hne1).const_mul 3)
  rw [hder.deriv]
  field_simp
  ring

/-- For stoichiometric water (L = 1, N = 3 + M), let y₁² = 4P/(KN³), with 4P/K replaced by its equilibrium value x²(N − x)/(1 − x)³. Then y²/y₁² = [(1 − x)/(1 − x/N)]³. -/
theorem squared_ratio_of_residue_to_square_root_law (x M : ℝ) (hx : 0 < x) (hM : 0 < M)
    (hne : x ^ 2 * (3 + M - x) / (1 - x) ^ 3 / (3 + M) ^ 3 ≠ 0) (hne1 : 3 + M - x ≠ 0)
    (hne2 : (1 - x) ^ 3 ≠ 0) (hne3 : 1 - x / (3 + M) ≠ 0) :
    (x / (3 + M - x)) ^ 2 / (x ^ 2 * (3 + M - x) / (1 - x) ^ 3 / (3 + M) ^ 3) = ((1 - x) / (1 - x / (3 + M))) ^ 3 := by
  field_simp

/-- With the other flows fixed, the derivative of the logarithm of Aq³/[(Wq − 4Aq)Φ²], the flow-dependent factor of y₀, with respect to ln Wq is −Wq/(Wq − 4Aq) − 2Wq/Φ. -/
theorem trace_residue_sensitivity_to_water_flow (Aq Wq Xq Bq : ℝ) (hAq : 0 < Aq) (hWq : 0 < Wq) (hXq : 0 < Xq) (hBq : 0 < Bq)
    (hne : (Wq - 4 * Aq) * (Wq + Xq + Bq + 6 * Aq) ^ 2 ≠ 0) (hne1 : Wq - 4 * Aq ≠ 0) :
    Wq * deriv (fun Wq ↦ log (Aq ^ 3 / ((Wq - 4 * Aq) * (Wq + Xq + Bq + 6 * Aq) ^ 2))) Wq = (-Wq) / (Wq - 4 * Aq) - 2 * Wq / (Wq + Xq + Bq + 6 * Aq) := by
  have hder : HasDerivAt (fun Wq ↦ log (Aq ^ 3 / ((Wq - 4 * Aq) * (Wq + Xq + Bq + 6 * Aq) ^ 2))) _ Wq :=
    ((hasDerivAt_const _ (Aq ^ 3)).fun_div (((hasDerivAt_id' _).sub_const (4 * Aq)).fun_mul (((((hasDerivAt_id' _).add_const Xq).add_const Bq).add_const (6 * Aq)).fun_pow 2)) hne).log (by positivity)
  rw [hder.deriv]
  field_simp
  ring

/-- For positive Hq and Sq, the derivative of −ln K = −(Sq − Hq/Tq) with respect to ln Tq is −Hq/Tq. -/
theorem inverse_equilibrium_constant_sensitivity_to_temperature (Tq Hq Sq : ℝ) (hTq : 0 < Tq) (hHq : 0 < Hq) (hSq : 0 < Sq) :
    Tq * deriv (fun Tq ↦ -(Sq - Hq / Tq)) Tq = (-Hq) / Tq := by
  have hder : HasDerivAt (fun Tq ↦ -(Sq - Hq / Tq)) _ Tq :=
    (((hasDerivAt_const _ Hq).fun_div (hasDerivAt_id' _) (by positivity)).const_sub Sq).fun_neg
  rw [hder.deriv]
  field_simp
  ring

end EquilibriumResidueOfCarbonylFluorideIn
